import Mathlib

/-!
# Harris functional in a one-mode model: residual, self-consistent energy and linear mixing

Kohn–Sham electrons occupy a periodic cell of volume Om, with ions at x1, x2 and one density mode of wave number Gs; fields are complex Fourier coefficients. The model assumes band energy Om·xs·|V|² and Hartree-exchange-correlation energy Om·Ks·|n|², with response xs = −ch < 0, kernel Ks > 0 and Ds = 1−xs·Ks. The structure factor is S = Sr+i·Sj; ws is one ion's Fourier-transformed pseudopotential.

An input density n gives potential V = ws·S/Om+Ks·n, output density xs·V, residual R = xs·V−n and Harris energy Om·xs·|V|²−Om·Ks·|n|² (ion–ion energy dropped). The real parts of n, V, R are nr, Vr, Rr. The self-consistent density is fscs·S/Om, with energy Escs; mr is Re(n−fscs·S/Om), and am is the mixing parameter.

The first theorem uses a separate scalar example: ion coordinate tau, input density q, potential Vg, output density noutg.
-/

open Real

namespace HarrisFunctionalInAOneMode

/-- In a scalar example with band energy −√(1 + Vg²), external potential sin tau and Hartree-exchange-correlation energy q²/2 + q⁴/4, for positive tau and q, minus the derivative of the Harris energy with respect to tau at fixed q is −noutg·cos tau. This is minus the output density times the derivative of the external potential. -/
theorem hellmann_feynman_force_in_scalar_example (tau q Vg noutg : ℝ) (htau : 0 < tau) (hq : 0 < q) (hne : √(1 + Vg ^ 2) ≠ 0)
    (eVg : Vg = sin tau + q + q ^ 3) (enoutg : noutg = (-Vg) / √(1 + Vg ^ 2)) :
    -deriv (fun tau ↦ (-√(1 + (sin tau + q + q ^ 3) ^ 2)) - q * (q + q ^ 3) + q ^ 2 / 2 + q ^ 4 / 4) tau = (-noutg) * cos tau := by
  subst enoutg eVg
  have hder : HasDerivAt (fun tau ↦ (-√(1 + (sin tau + q + q ^ 3) ^ 2)) - q * (q + q ^ 3) + q ^ 2 / 2 + q ^ 4 / 4) _ tau :=
    ((((((((hasDerivAt_id' _).sin.add_const q).add_const (q ^ 3)).fun_pow 2).const_add 1).sqrt (by positivity)).fun_neg.sub_const (q * (q + q ^ 3))).add_const (q ^ 2 / 2)).add_const (q ^ 4 / 4)
  rw [hder.deriv]
  ring

/-- At the input density fscs·S/Om, with form factor fscs = xs·ws/Ds, the Harris energy of the two-ion model equals Escs = xs·ws²·|S|²/(Om·Ds). -/
theorem harris_energy_at_self_consistent_density (x1 x2 ws Om Ks Gs ch xs Ds Sj Sr Escs fscs : ℝ) (hOm : 0 < Om) (hKs : 0 < Ks)
    (hGs : 0 < Gs) (hch : 0 < ch) (hne : Om * Ds ≠ 0) (hne1 : Ds ≠ 0) (exs : xs = -ch)
    (eDs : Ds = 1 - xs * Ks) (eSj : Sj = (-sin (Gs * x1)) - sin (Gs * x2))
    (eSr : Sr = cos (Gs * x1) + cos (Gs * x2))
    (eEscs : Escs = xs * ws ^ 2 * (Sr ^ 2 + Sj ^ 2) / (Om * Ds))
    (efscs : fscs = xs * ws / Ds) :
    Om * (-ch) * ((ws * (cos (Gs * x1) + cos (Gs * x2)) / Om + Ks * (fscs * Sr / Om)) ^ 2 + (ws * ((-sin (Gs * x1)) - sin (Gs * x2)) / Om + Ks * (fscs * Sj / Om)) ^ 2) - Om * Ks * ((fscs * Sr / Om) ^ 2 + (fscs * Sj / Om) ^ 2) = Escs := by
  subst efscs eEscs eSr eSj eDs exs
  grind

/-- If the real part of the input density differs from the self-consistent value fscs·Sr/Om by any amount mr, the real part of the residual is −Ds·mr. -/
theorem real_residual_proportional_to_input_density_error (x1 x2 mr ws Om Ks Gs ch xs Ds Sr fscs : ℝ) (hOm : 0 < Om) (hKs : 0 < Ks) (hGs : 0 < Gs)
    (hch : 0 < ch) (hne : Ds ≠ 0) (exs : xs = -ch) (eDs : Ds = 1 - xs * Ks)
    (eSr : Sr = cos (Gs * x1) + cos (Gs * x2)) (efscs : fscs = xs * ws / Ds) :
    (-ch) * (ws * (cos (Gs * x1) + cos (Gs * x2)) / Om + Ks * (fscs * Sr / Om + mr)) - (fscs * Sr / Om + mr) = (-Ds) * mr := by
  subst efscs eSr eDs exs
  grind

/-- One step of linear mixing, which replaces nr by nr + am·Rr, multiplies the real part of the residual by 1 − am·Ds. -/
theorem linear_mixing_scales_real_residual (x1 x2 nr ws Om Ks Gs ch am xs Ds Sr Vr Rr : ℝ) (hOm : 0 < Om) (hKs : 0 < Ks)
    (hGs : 0 < Gs) (hch : 0 < ch) (ham : 0 < am) (exs : xs = -ch) (eDs : Ds = 1 - xs * Ks)
    (eSr : Sr = cos (Gs * x1) + cos (Gs * x2)) (eVr : Vr = ws * Sr / Om + Ks * nr)
    (eRr : Rr = xs * Vr - nr) :
    (-ch) * (ws * (cos (Gs * x1) + cos (Gs * x2)) / Om + Ks * (nr + am * Rr)) - (nr + am * Rr) = (1 - am * Ds) * Rr := by
  subst eRr eVr eSr eDs exs
  ring

end HarrisFunctionalInAOneMode
